import Mathlib

/-!
# Saturation current of a JFET cascode

A normally-on n-channel JFET has its source joined to the drain of a switched-on MOSFET, and its gate tied to the MOSFET source, the zero of potential. The MOSFET is a constant resistance r, and the JFET gate carries no current. The JFET has threshold voltage −v and gain b. With overdrive u = v − I·r, its current I is (b/2)·u² in saturation and b·(u·w − w²/2) below it, where w is its drain-source voltage. All parameters are constant.

The saturated law I = (b/2)·(v − I·r)² has two roots: Isat, the saturation current, and the larger Iplus. The symbol s is √(1 + 2·b·r·v), the factor by which the circuit divides a small current disturbance in saturation. The drain voltage of the cascode is vd; saturation begins at vd = v.
-/

open Real

namespace SaturationCurrentOfAJfetCascode

/-- At the larger root Iplus, the JFET overdrive is −(1 + s)/(b·r). -/
theorem overdrive_at_larger_root (b r v s Iplus : ℝ) (hb : 0 < b) (hr : 0 < r) (hv : 0 < v)
    (es : s = √(1 + 2 * b * r * v)) (eIplus : Iplus = (1 + b * r * v + s) / (b * r ^ 2)) :
    v - Iplus * r = (-(1 + s)) / (b * r) := by
  subst eIplus es
  field_simp
  ring

/-- At the saturation current Isat, the JFET overdrive is (s − 1)/(b·r). -/
theorem overdrive_at_saturation_current (b r v s Isat : ℝ) (hb : 0 < b) (hr : 0 < r) (hv : 0 < v) (es : s = √(1 + 2 * b * r * v))
    (eIsat : Isat = (1 + b * r * v - s) / (b * r ^ 2)) :
    v - Isat * r = (s - 1) / (b * r) := by
  subst eIsat es
  field_simp
  ring

/-- The formula for the cascode current below saturation gives Isat when the drain voltage equals the threshold magnitude v. -/
theorem current_below_saturation_meets_plateau (b r v s Isat : ℝ) (hb : 0 < b) (hr : 0 < r) (hv : 0 < v) (es : s = √(1 + 2 * b * r * v))
    (eIsat : Isat = (1 + b * r * v - s) / (b * r ^ 2)) :
    (1 + b * r * v - √(1 + 2 * b * r * v + b ^ 2 * r ^ 2 * (v - v) ^ 2)) / (b * r ^ 2) = Isat := by
  subst eIsat es
  ring

/-- The derivative, with respect to the drain voltage vd, of the formula for the current below saturation is zero at vd = v. -/
theorem slope_zero_at_saturation_onset (b r v : ℝ) (hb : 0 < b) (hr : 0 < r) (hv : 0 < v) :
    deriv (fun vd ↦ (1 + b * r * v - √(1 + 2 * b * r * v + b ^ 2 * r ^ 2 * (v - vd) ^ 2)) / (b * r ^ 2)) v = 0 := by
  have hder : HasDerivAt (fun vd ↦ (1 + b * r * v - √(1 + 2 * b * r * v + b ^ 2 * r ^ 2 * (v - vd) ^ 2)) / (b * r ^ 2)) _ v :=
    (((((((hasDerivAt_id' _).const_sub v).fun_pow 2).const_mul (b ^ 2 * r ^ 2)).const_add (1 + 2 * b * r * v)).sqrt (by positivity)).const_sub (1 + b * r * v)).div_const (b * r ^ 2)
  rw [hder.deriv]
  ring

/-- At the saturation current, one plus the product of the JFET gain, the MOSFET resistance and the overdrive equals s. -/
theorem feedback_factor_from_overdrive (b r v s Isat : ℝ) (hb : 0 < b) (hr : 0 < r) (hv : 0 < v) (es : s = √(1 + 2 * b * r * v))
    (eIsat : Isat = (1 + b * r * v - s) / (b * r ^ 2)) :
    1 + b * r * (v - Isat * r) = s := by
  subst eIsat es
  field_simp
  ring

end SaturationCurrentOfAJfetCascode
